import Mathlib

/-!
# Debye–Hückel correlation energy, pressure and chemical potential of a weakly coupled plasma

A neutral classical plasma of point charges at one temperature is treated in the linearised mean-field (Debye–Hückel) approximation, in SI units. The total Debye length L obeys 1/L² = Σnq²/(ε₀kT), summed over species of density n and charge q. The screening cloud produces the potential −q/(4πε₀L) at a charge q. The correlation energy density is −kT/(8πL³), and the correlation free energy in volume V is −VkT/(12πL³).

In the theorems, es is ε₀, Ts is the thermal energy kT, Ls is L and Vs is V. For electrons and singly charged ions, ns is the density of each and qs the elementary charge. Sq is Σnq² in the Gibbs–Helmholtz relation, but ΣNq², with particle numbers N = nV, in the pressure. N1 and N2 are the particle numbers of two species, q1 and q2 the magnitudes of their charges.
-/

open Real

namespace DebyeHCkelCorrelationEnergyPressure

/-- With Σnq² written as ε₀kT/L², the factor (Σnq²)²/(8πε₀²kT) in the pair sum for the correlation energy density equals kT/(8πL⁴). -/
theorem pair_energy_prefactor_in_terms_of_debye_length (Ls es Ts : ℝ) (hLs : 0 < Ls) (hes : 0 < es) (hTs : 0 < Ts) :
    (es * Ts / Ls ^ 2) ^ 2 / (8 * π * es ^ 2 * Ts) = Ts / (8 * π * Ls ^ 4) := by
  field_simp

/-- For electrons and singly charged ions, each of density n, with L = √(ε₀kT/(2nq²)), the correlation energy density ½·2n·q·(−q/(4πε₀L)) divided by the thermal energy density 3nkT equals −1/(24πnL³). -/
theorem correlation_to_thermal_energy_ratio (es Ts ns qs : ℝ) (hes : 0 < es) (hTs : 0 < Ts) (hns : 0 < ns) (hqs : 0 < qs) :
    1 / 2 * 2 * ns * qs * ((-qs) / (4 * π * es * √(es * Ts / (2 * ns * qs ^ 2)))) / (3 * ns * Ts) = (-1) / (24 * π * ns * (√(es * Ts / (2 * ns * qs ^ 2))) ^ 3) := by
  grind

/-- At fixed Σnq², −(kT)² times the derivative with respect to kT of −1/(12πL³), the correlation free energy per volume divided by kT, equals the correlation energy density −kT/(8πL³). -/
theorem correlation_free_energy_satisfies_gibbs_helmholtz (es Ts Sq : ℝ) (hes : 0 < es) (hTs : 0 < Ts) (hSq : 0 < Sq) :
    (-Ts ^ 2) * deriv (fun Ts ↦ (-1) / (12 * π) * (√(Sq / (es * Ts))) ^ 3) Ts = (-Ts) / (8 * π) * (√(Sq / (es * Ts))) ^ 3 := by
  have hder : HasDerivAt (fun Ts ↦ (-1) / (12 * π) * (√(Sq / (es * Ts))) ^ 3) _ Ts :=
    ((((hasDerivAt_const _ Sq).fun_div ((hasDerivAt_id' _).const_mul es) (by positivity)).sqrt (by positivity)).fun_pow 3).const_mul ((-1) / (12 * π))
  rw [hder.deriv]
  grind

/-- At fixed temperature and fixed ΣNq², minus the volume derivative of the correlation free energy −VkT/(12πL³) equals −kT/(24πL³), the correlation pressure. -/
theorem correlation_pressure_from_free_energy (es Ts Sq Vs : ℝ) (hes : 0 < es) (hTs : 0 < Ts) (hSq : 0 < Sq) (hVs : 0 < Vs) :
    -deriv (fun Vs ↦ (-Vs) * Ts / (12 * π) * (√(Sq / (es * Ts * Vs))) ^ 3) Vs = (-Ts) / (24 * π) * (√(Sq / (es * Ts * Vs))) ^ 3 := by
  have hder : HasDerivAt (fun Vs ↦ (-Vs) * Ts / (12 * π) * (√(Sq / (es * Ts * Vs))) ^ 3) _ Vs :=
    (((hasDerivAt_id' _).fun_neg.mul_const Ts).div_const (12 * π)).fun_mul ((((hasDerivAt_const _ Sq).fun_div ((hasDerivAt_id' _).const_mul (es * Ts)) (by positivity)).sqrt (by positivity)).fun_pow 3)
  rw [hder.deriv]
  grind

/-- For two species, the derivative of the correlation free energy −VkT/(12πL³) with respect to N1, at fixed temperature, volume and N2, equals −q1²/(8πε₀L), the correlation part of the chemical potential of the first species. -/
theorem correlation_chemical_potential_from_free_energy (es Ts Vs N1 N2 q1 q2 : ℝ) (hes : 0 < es) (hTs : 0 < Ts) (hVs : 0 < Vs) (hN1 : 0 < N1)
    (hN2 : 0 < N2) (hq1 : 0 < q1) (hq2 : 0 < q2) :
    deriv (fun N1 ↦ (-Vs) * Ts / (12 * π) * (√((N1 * q1 ^ 2 + N2 * q2 ^ 2) / (es * Ts * Vs))) ^ 3) N1 = (-q1 ^ 2) / (8 * π * es) * √((N1 * q1 ^ 2 + N2 * q2 ^ 2) / (es * Ts * Vs)) := by
  have hder : HasDerivAt (fun N1 ↦ (-Vs) * Ts / (12 * π) * (√((N1 * q1 ^ 2 + N2 * q2 ^ 2) / (es * Ts * Vs))) ^ 3) _ N1 :=
    ((((((hasDerivAt_id' _).mul_const (q1 ^ 2)).add_const (N2 * q2 ^ 2)).div_const (es * Ts * Vs)).sqrt (by positivity)).fun_pow 3).const_mul ((-Vs) * Ts / (12 * π))
  rw [hder.deriv]
  field_simp
  ring

end DebyeHCkelCorrelationEnergyPressure
